import Mathlib

/-!
# Differential temperature of two cores exchanging a heavy and a light task

Two identical cores, each of uniform temperature and heat capacity C, have constant conductances g to sinks at one fixed temperature and g_b to each other. They exchange tasks after every hold time ths, dissipating Pₘ + s·ps and Pₘ − s·ps, where ps is the power amplitude and s alternates between +1 and −1. Half their temperature difference, θ = (θ₁ − θ₂)/2, obeys tau·dθ/dt + θ = s·ps·Rr. Here Rr = 1/(g + 2g_b) is the differential thermal resistance, tau = Rr·C the differential time constant, and t the time since core 1 took the heavy task (s = +1). With the decay factor av = exp(−ths/tau), one hold interval takes θ to av·θ + s·(1 − av)·ps·Rr. The value of θ at t = 0 is ys. The theorems take all their variables to be positive.
-/

open Real

namespace DifferentialTemperatureOfTwoCoresExchanging

/-- Applying the update for core 1's heavy interval and then the update for its light interval takes a positive differential temperature ys to av²·ys − (1 − av)²·ps·Rr. -/
theorem differential_temperature_map_over_one_period (ps Rr ys av : ℝ) (hps : 0 < ps) (hRr : 0 < Rr) (hys : 0 < ys) (hav : 0 < av) :
    av * (av * ys + (1 - av) * ps * Rr) - (1 - av) * ps * Rr = av ^ 2 * ys - (1 - av) ^ 2 * ps * Rr := by
  ring

/-- For t > 0, the profile θ(t) = ps·Rr·[1 − 2·exp(−t/tau)/(1 + exp(−ths/tau))] satisfies tau·dθ/dt + θ = ps·Rr, the equation of the differential temperature while core 1 runs the heavy task. -/
theorem heavy_interval_profile_solves_relaxation_equation (ps Rr tau ths t : ℝ) (hps : 0 < ps) (hRr : 0 < Rr) (htau : 0 < tau) (hths : 0 < ths)
    (ht : 0 < t) :
    tau * deriv (fun t ↦ ps * Rr * (1 - 2 * exp ((-t) / tau) / (1 + exp ((-ths) / tau)))) t + ps * Rr * (1 - 2 * exp ((-t) / tau) / (1 + exp ((-ths) / tau))) = ps * Rr := by
  have hder : HasDerivAt (fun t ↦ ps * Rr * (1 - 2 * exp ((-t) / tau) / (1 + exp ((-ths) / tau)))) _ t :=
    (((((hasDerivAt_id' _).fun_neg.div_const tau).exp.const_mul 2).div_const (1 + exp ((-ths) / tau))).const_sub 1).const_mul (ps * Rr)
  rw [hder.deriv]
  field_simp
  ring

end DifferentialTemperatureOfTwoCoresExchanging
